import Mathlib

/-!
# Relaxed path of a lamellar line across a jog in its guide: position and slope at the jog

A line in a film of standing lamellae runs along y, pinned to a chemical guide. At y = 0 the guide steps sideways from −w/2 to +w/2, so w > 0 is the full width of the jog. The line's sideways displacement u(y), measured from the guide's mean position, has energy ∫ [(K/2)u″² + (g/2)(u − u₀)²] dy. Here u₀(y) is the guide position, K the line stiffness, g the pinning constant, and primes are derivatives with respect to y. The profile of minimum energy, taken as given here, is odd in y and for y ≥ 0 reads u(y) = (w/2)[1 − exp(−qy) cos(qy)], where q = (g/(4K))^(1/4) > 0 is the inverse decay length. The theorems evaluate this expression and its derivative at the jog.
-/

open Real

namespace RelaxedPathOfALamellarLine

/-- The profile u(y) = (w/2)[1 − exp(−qy) cos(qy)] vanishes at y = 0: at the jog, the line sits at the guide's mean position. -/
theorem displacement_at_jog_eq_zero (q w : ℝ) (hq : 0 < q) (hw : 0 < w) :
    w / 2 * (1 - exp ((-q) * 0) * cos (q * 0)) = 0 := by
  norm_num

/-- The slope du/dy of the profile u(y) = (w/2)[1 − exp(−qy) cos(qy)] at y = 0 is qw/2, half the jog width times the inverse decay length. -/
theorem slope_at_jog_eq_half_width_times_inverse_length (q w : ℝ) (hq : 0 < q) (hw : 0 < w) :
    deriv (fun y ↦ w / 2 * (1 - exp ((-q) * y) * cos (q * y))) 0 = q * w / 2 := by
  have hder : HasDerivAt (fun y ↦ w / 2 * (1 - exp ((-q) * y) * cos (q * y))) _ 0 :=
    ((((hasDerivAt_id' _).const_mul (-q)).exp.fun_mul ((hasDerivAt_id' _).const_mul q).cos).const_sub 1).const_mul (w / 2)
  rw [hder.deriv]
  simp
  ring

end RelaxedPathOfALamellarLine
